import Mathlib

/-!
# Hysteresis energy of a solder joint loaded through an elastic assembly

A solder joint of height h, area A and shear modulus G is sheared in series with a linear spring of stiffness kₐ. The joint is elastic-perfectly plastic and rate-independent, with the same yield stress ys in both directions; all parameters stay constant. The imposed displacement moves back and forth, and Dr is its full range divided by h, the total strain range. Kf is the effective modulus of joint and spring, a stress per unit total strain: 1/Kf = 1/G + A/(kₐh).

For Dr > 2·ys/Kf the joint yields in each cycle, with plastic strain range Dr − 2·ys/Kf, and the energy dissipated per cycle and unit joint volume is W = 2·ys·(Dr − 2·ys/Kf). The theorems take this expression as given. yt is the yield stress of a second joint with the same Kf and Dr.
-/

open Real

namespace HysteresisEnergyOfASolderJoint

/-- The dissipation W = 2·ys·(Dr − 2·ys/Kf) of a yielding joint equals Kf·Dr²/4 minus (4/Kf)·(ys − Kf·Dr/4)². -/
theorem dissipation_completed_square (ys Kf Dr : ℝ) (hys : 0 < ys) (hKf : 0 < Kf) (hDr : 0 < Dr) :
    Kf * Dr ^ 2 / 4 - 4 / Kf * (ys - Kf * Dr / 4) ^ 2 = 2 * ys * (Dr - 2 * ys / Kf) := by
  field_simp
  ring

/-- At fixed Kf and Dr, the derivative of the dissipation W with respect to the yield stress vanishes at ys = Kf·Dr/4. -/
theorem dissipation_stationary_in_yield_stress (Kf Dr : ℝ) (hKf : 0 < Kf) (hDr : 0 < Dr) :
    deriv (fun ys ↦ 2 * ys * (Dr - 2 * ys / Kf)) (Kf * Dr / 4) = 0 := by
  have hder : HasDerivAt (fun ys ↦ 2 * ys * (Dr - 2 * ys / Kf)) _ (Kf * Dr / 4) :=
    ((hasDerivAt_id' _).const_mul 2).fun_mul ((((hasDerivAt_id' _).const_mul 2).div_const Kf).const_sub Dr)
  rw [hder.deriv]
  field_simp
  ring

/-- For two yielding joints with the same Kf and Dr, the dissipation at yield stress yt minus that at yield stress ys equals 2·(yt − ys)·(Dr − 2·(ys + yt)/Kf). -/
theorem dissipation_difference_of_two_yielding_joints (ys yt Kf Dr : ℝ) (hys : 0 < ys) (hyt : 0 < yt) (hKf : 0 < Kf) (hDr : 0 < Dr) :
    2 * yt * (Dr - 2 * yt / Kf) - 2 * ys * (Dr - 2 * ys / Kf) = 2 * (yt - ys) * (Dr - 2 * (ys + yt) / Kf) := by
  ring

end HysteresisEnergyOfASolderJoint
